import Mathlib

/-!
# Carrier kinetics and conductivity in a semiconductor with double thermal donors

A uniform, neutral semiconductor holds densities N_A of single acceptors and N_TD of double thermal donors. Net rates per volume are r1 (D⁰ → D⁺ + e⁻), r2 (D⁺ → D²⁺ + e⁻), rA (A⁰ → A⁻ + h⁺) and rg (pair generation minus recombination). After full ionisation, the hole density exceeds the electron density nn by Ds = N_A − 2N_TD. With intrinsic density nis and recombination coefficient Bs, the time derivative of nn is taken as ndot = Bs·(nis² − nn·(nn + Ds)). It vanishes at the stationary electron density nplus = (−Ds + Ss)/2 and at the negative root nminus = (−Ds − Ss)/2, where Ss = √(Ds² + 4·nis²). The variable ys is (nn − nplus)/(nn − nminus). The constants an and ap are the electron and hole mobilities, each multiplied by the elementary charge; sigD is the stationary conductivity.
-/

open Real

namespace CarrierKineticsAndConductivityInA

/-- For any reaction rates, the net rate at which positive charge appears on holes, D⁺ and D²⁺ equals the net rate at which negative charge appears on electrons and A⁻. -/
theorem positive_and_negative_charge_rates_balance (r1 r2 rA rg : ℝ) :
    rA + rg + (r1 - r2) + 2 * r2 = r1 + r2 + rg + rA := by
  ring

/-- Under the pair kinetics, the derivative of ys with respect to the electron density, multiplied by ndot, equals −Bs·Ss·ys. This product is the rate of change of ys in time. -/
theorem transformed_electron_density_obeys_linear_decay_law (Ds nn nis Bs Ss ndot nminus nplus ys : ℝ) (hnn : 0 < nn) (hnis : 0 < nis) (hBs : 0 < Bs)
    (hne : nn - nminus ≠ 0) (hne1 : nn - ((-Ds) - √(Ds ^ 2 + 4 * nis ^ 2)) / 2 ≠ 0)
    (eSs : Ss = √(Ds ^ 2 + 4 * nis ^ 2)) (endot : ndot = Bs * (nis ^ 2 - nn * (nn + Ds)))
    (enminus : nminus = ((-Ds) - Ss) / 2) (enplus : nplus = ((-Ds) + Ss) / 2)
    (eys : ys = (nn - nplus) / (nn - nminus)) :
    deriv (fun nn ↦ (nn - ((-Ds) + √(Ds ^ 2 + 4 * nis ^ 2)) / 2) / (nn - ((-Ds) - √(Ds ^ 2 + 4 * nis ^ 2)) / 2)) nn * ndot = (-Bs) * Ss * ys := by
  subst eys enplus enminus endot eSs
  have hder : HasDerivAt (fun nn ↦ (nn - ((-Ds) + √(Ds ^ 2 + 4 * nis ^ 2)) / 2) / (nn - ((-Ds) - √(Ds ^ 2 + 4 * nis ^ 2)) / 2)) _ nn :=
    ((hasDerivAt_id' _).sub_const (((-Ds) + √(Ds ^ 2 + 4 * nis ^ 2)) / 2)).fun_div ((hasDerivAt_id' _).sub_const (((-Ds) - √(Ds ^ 2 + 4 * nis ^ 2)) / 2)) hne1
  rw [hder.deriv]
  grind

/-- At electron density nplus and hole density nplus + Ds, the electron and hole contributions to the conductivity add up to sigD = ((an + ap)·Ss − (an − ap)·Ds)/2. -/
theorem conductivity_at_stationary_carrier_densities (Ds nis an ap Ss nplus sigD : ℝ) (hnis : 0 < nis) (han : 0 < an) (hap : 0 < ap)
    (eSs : Ss = √(Ds ^ 2 + 4 * nis ^ 2)) (enplus : nplus = ((-Ds) + Ss) / 2)
    (esigD : sigD = ((an + ap) * Ss - (an - ap) * Ds) / 2) :
    an * nplus + ap * (nplus + Ds) = sigD := by
  subst esigD enplus eSs
  ring

end CarrierKineticsAndConductivityInA
